import Mathlib

/-!
# Equilibrium dissociation of ammonia: half-dissociation pressure and sensitivities

Pure ammonia dissociates by NH₃ ⇌ ½ N₂ + 3/2 H₂ in an ideal gas mixture. The dissociated fraction of the original ammonia at equilibrium is taken to be α = 1/√(1 + cs · p/q), with cs = 3√3/4. Here p is the total pressure of the final mixture divided by the standard pressure, and q is the dimensionless equilibrium constant of the reaction as written, for one mole of NH₃. The symbol af is α as a function of p and q.

For the temperature dependence, tau is the absolute temperature, hh is the standard reaction enthalpy divided by the gas constant, and ss is the standard reaction entropy divided by the gas constant. Both hh and ss are positive and held constant. The factor exp(hh/tau − ss) is then 1/q, and atemp is α with this factor inserted.
-/

open Real

namespace EquilibriumDissociationOfAmmoniaHalfDissociation

/-- At a total pressure of 4q/√3 times the standard pressure, the equilibrium formula gives a dissociated fraction of 1/2. -/
theorem half_dissociated_at_pressure_four_q_div_sqrt_three (q : ℝ) (hq : 0 < q) :
    1 / √(1 + 3 * √3 / 4 * (4 * q / √3) / q) = 1 / 2 := by
  field_simp
  ring

/-- At a fixed equilibrium constant, the derivative of the dissociated fraction α with respect to the logarithm of the pressure, written as p · dα/dp, is −α(1 − α²)/2. -/
theorem dissociated_fraction_log_pressure_derivative (p q cs af : ℝ) (hp : 0 < p) (hq : 0 < q) (ecs : cs = 3 * √3 / 4)
    (eaf : af = 1 / √(1 + cs * p / q)) :
    p * deriv (fun p ↦ 1 / √(1 + 3 * √3 / 4 * p / q)) p = (-af) * (1 - af ^ 2) / 2 := by
  subst eaf ecs
  have hder : HasDerivAt (fun p ↦ 1 / √(1 + 3 * √3 / 4 * p / q)) _ p :=
    (hasDerivAt_const _ 1).fun_div (((((hasDerivAt_id' _).const_mul (3 * √3 / 4)).div_const q).const_add 1).sqrt (by positivity)) (by positivity)
  rw [hder.deriv]
  grind

/-- At fixed pressure, the derivative of the dissociated fraction α with respect to the temperature tau is α(1 − α²) · hh/(2 tau²). -/
theorem dissociated_fraction_temperature_derivative (p tau hh ss cs atemp : ℝ) (hp : 0 < p) (htau : 0 < tau) (hhh : 0 < hh) (hss : 0 < ss)
    (ecs : cs = 3 * √3 / 4) (eatemp : atemp = 1 / √(1 + cs * p * exp (hh / tau - ss))) :
    deriv (fun tau ↦ 1 / √(1 + 3 * √3 / 4 * p * exp (hh / tau - ss))) tau = atemp * (1 - atemp ^ 2) * hh / (2 * tau ^ 2) := by
  subst eatemp ecs
  have hder : HasDerivAt (fun tau ↦ 1 / √(1 + 3 * √3 / 4 * p * exp (hh / tau - ss))) _ tau :=
    (hasDerivAt_const _ 1).fun_div ((((((hasDerivAt_const _ hh).fun_div (hasDerivAt_id' _) (by positivity)).sub_const ss).exp.const_mul (3 * √3 / 4 * p)).const_add 1).sqrt (by positivity)) (by positivity)
  rw [hder.deriv]
  field_simp
  rw [Real.sq_sqrt (by positivity)]
  ring

end EquilibriumDissociationOfAmmoniaHalfDissociation
